import Mathlib

/-!
# Parabolic growth of a fluoride film: rate constant and pressure exponent

A model FeF₂ film grows on steel in F₂, following Wagner's theory. Its thickness at time tt is √(x0² + 2·kk·tt), with x0 the initial thickness and kk the parabolic rate constant. From thickness readings ya and, a time tau later, yc, the rate constant is estimated as ksym = (yc² − ya²)/(2·tau); bb is an offset common to both readings.

The rate constant depends on the reduced fluorine pressure P as A·Pᵐ + C, with A and C independent of P and the exponent m characteristic of the defect carrying fluorine through the film. If z1, z3 and z5 are the rate constants at pressures p, rp and r²p, and Lr = ln r is the natural logarithm of the pressure ratio, the exponent is estimated as m = ln[(z5 − z3)/(z3 − z1)]/Lr.
-/

open Real

namespace ParabolicGrowthOfAFluorideFilm

/-- For positive kk, tt and x0, the time derivative of the film thickness √(x0² + 2·kk·tt) equals the rate constant kk divided by that thickness. -/
theorem parabolic_growth_rate_eq_constant_div_thickness (kk tt x0 : ℝ) (hkk : 0 < kk) (htt : 0 < tt) (hx0 : 0 < x0) :
    deriv (fun tt ↦ √(x0 ^ 2 + 2 * kk * tt)) tt = kk / √(x0 ^ 2 + 2 * kk * tt) := by
  have hder : HasDerivAt (fun tt ↦ √(x0 ^ 2 + 2 * kk * tt)) _ tt :=
    (((hasDerivAt_id' _).const_mul (2 * kk)).const_add (x0 ^ 2)).sqrt (by positivity)
  rw [hder.deriv]
  ring

/-- For positive z1, z3, z5 and Lr, with z3 different from z1 and z5, the derivative of the exponent estimate ln[(z5 − z3)/(z3 − z1)]/Lr with respect to the middle rate constant z3 is −[1/(z3 − z1) + 1/(z5 − z3)]/Lr. -/
theorem exponent_estimate_deriv_wrt_middle_rate_constant (z1 z3 z5 Lr : ℝ) (hz1 : 0 < z1) (hz3 : 0 < z3) (hz5 : 0 < z5) (hLr : 0 < Lr)
    (hne : z3 - z1 ≠ 0) (hne1 : z5 - z3 ≠ 0) :
    deriv (fun z3 ↦ log ((z5 - z3) / (z3 - z1)) / Lr) z3 = (-(1 / (z3 - z1) + 1 / (z5 - z3))) / Lr := by
  have hder : HasDerivAt (fun z3 ↦ log ((z5 - z3) / (z3 - z1)) / Lr) _ z3 :=
    ((((hasDerivAt_id' _).const_sub z5).fun_div ((hasDerivAt_id' _).sub_const z1) hne).log (by positivity)).div_const Lr
  rw [hder.deriv]
  field_simp
  ring

/-- For positive ya, yc and tau, adding the same positive offset bb to both thickness readings changes the estimated rate constant ksym by exactly bb·(yc − ya)/tau. -/
theorem rate_constant_shift_from_thickness_offset (bb ya yc tau ksym : ℝ) (hbb : 0 < bb) (hya : 0 < ya) (hyc : 0 < yc) (htau : 0 < tau)
    (eksym : ksym = (yc ^ 2 - ya ^ 2) / (2 * tau)) :
    ((yc + bb) ^ 2 - (ya + bb) ^ 2) / (2 * tau) - ksym = bb * (yc - ya) / tau := by
  subst eksym
  ring

end ParabolicGrowthOfAFluorideFilm
